import Mathlib

/-!
# Planck's law on frequency and wavelength axes, and the function that locates its maximum

Radiation is in equilibrium at temperature T in a large cavity of refractive index 1. Its modes are independent quantum oscillators, with two polarisations per wave vector and unconstrained photon number. It escapes through a small opening.

In the theorems, nu is the frequency ν, lam the wavelength λ = c/ν, cc the speed of light c, hh the Planck constant h, kT the thermal energy k_B·T, and x the dimensionless photon energy hν/(kT).

The energy flux per unit area of the opening is M_ν = (2πhν³/c²)/(eˣ − 1) per unit frequency and M_λ = (2πhc²/λ⁵)/(eˣ − 1) per unit wavelength. At fixed temperature these are proportional to xᵐ/(eˣ − 1), with m = 3 and m = 5 respectively. The logarithmic slope of this shape is m − φ(x), where φ(x) = x/(1 − e⁻ˣ), so its maximum lies where φ(x) = m.
-/

open Real

namespace PlanckSLawOnFrequencyAnd

/-- The number of modes per unit volume with frequency below ν, counted as two polarisations in a wave-vector sphere of radius 2πν/c, has the derivative 8πν²/c³ with respect to ν. -/
theorem mode_density_per_unit_frequency (nu cc : ℝ) (hnu : 0 < nu) (hcc : 0 < cc) :
    deriv (fun nu ↦ 2 * (4 * π / 3) * (2 * π * nu / cc) ^ 3 / (2 * π) ^ 3) nu = 8 * π * nu ^ 2 / cc ^ 3 := by
  have hder : HasDerivAt (fun nu ↦ 2 * (4 * π / 3) * (2 * π * nu / cc) ^ 3 / (2 * π) ^ 3) _ nu :=
    (((((hasDerivAt_id' _).const_mul (2 * π)).div_const cc).fun_pow 3).const_mul (2 * (4 * π / 3))).div_const ((2 * π) ^ 3)
  rw [hder.deriv]
  grind

/-- For the partition function Z = 1/(1 − e⁻ˣ) of one mode, the mean photon number −d(ln Z)/dx equals 1/(eˣ − 1) for x > 0. -/
theorem mean_photon_number_from_partition_function (x : ℝ) (hx : 0 < x) (hne : 1 - exp (-x) ≠ 0) (hne1 : exp x - 1 ≠ 0) :
    -deriv (fun x ↦ log (1 / (1 - exp (-x)))) x = 1 / (exp x - 1) := by
  have hder : HasDerivAt (fun x ↦ log (1 / (1 - exp (-x)))) _ x :=
    ((hasDerivAt_const _ 1).fun_div ((hasDerivAt_id' _).fun_neg.exp.const_sub 1) hne).log (by positivity)
  rw [hder.deriv]
  simp only [Real.exp_add, Real.exp_sub, Real.exp_neg]
  field_simp
  ring

/-- The energy flux per unit frequency M_ν, evaluated at ν = c/λ and multiplied by −dν/dλ, equals the energy flux per unit wavelength M_λ. -/
theorem planck_law_from_frequency_to_wavelength (lam hh cc kT : ℝ) (hlam : 0 < lam) (hhh : 0 < hh) (hcc : 0 < cc) (hkT : 0 < kT)
    (hne : exp (hh * (cc / lam) / kT) - 1 ≠ 0) (hne1 : exp (hh * cc / (lam * kT)) - 1 ≠ 0) :
    (-(2 * π * hh * (cc / lam) ^ 3 / cc ^ 2 / (exp (hh * (cc / lam) / kT) - 1))) * deriv (fun lam ↦ cc / lam) lam = 2 * π * hh * cc ^ 2 / lam ^ 5 / (exp (hh * cc / (lam * kT)) - 1) := by
  have hder : HasDerivAt (fun lam ↦ cc / lam) _ lam :=
    (hasDerivAt_const _ cc).fun_div (hasDerivAt_id' _) (by positivity)
  rw [hder.deriv]
  field_simp
  ring

/-- At the wavelength λ = hc/(kT·x), the flux M_λ equals x⁵/(eˣ − 1) times the prefactor 2π(kT)⁴/(h³c²), divided by the wavelength scale hc/(kT). -/
theorem wavelength_spectrum_in_dimensionless_energy (x hh cc kT : ℝ) (hx : 0 < x) (hhh : 0 < hh) (hcc : 0 < cc) (hkT : 0 < kT)
    (hne : exp (hh * cc / (hh * cc / (kT * x) * kT)) - 1 ≠ 0) (hne1 : exp x - 1 ≠ 0) :
    2 * π * hh * cc ^ 2 / (hh * cc / (kT * x)) ^ 5 / (exp (hh * cc / (hh * cc / (kT * x) * kT)) - 1) = 2 * π * kT ^ 4 / (hh ^ 3 * cc ^ 2) / (hh * cc / kT) * x ^ 5 / (exp x - 1) := by
  field_simp

/-- For x > 0, the function φ(x) = x/(1 − e⁻ˣ) equals x + x/(eˣ − 1). -/
theorem phi_eq_x_plus_x_times_mean_photon_number (x : ℝ) (hx : 0 < x) (hne : 1 - exp (-x) ≠ 0) (hne1 : exp x - 1 ≠ 0) :
    x / (1 - exp (-x)) = x + x / (exp x - 1) := by
  simp only [Real.exp_add, Real.exp_sub, Real.exp_neg]
  field_simp
  ring

/-- For x > 0, the derivative of φ with respect to x is e⁻ˣ(eˣ − 1 − x)/(1 − e⁻ˣ)². -/
theorem derivative_of_phi (x : ℝ) (hx : 0 < x) (hne : 1 - exp (-x) ≠ 0) (hne1 : (1 - exp (-x)) ^ 2 ≠ 0) :
    deriv (fun x ↦ x / (1 - exp (-x))) x = exp (-x) * (exp x - 1 - x) / (1 - exp (-x)) ^ 2 := by
  have hder : HasDerivAt (fun x ↦ x / (1 - exp (-x))) _ x :=
    (hasDerivAt_id' _).fun_div ((hasDerivAt_id' _).fun_neg.exp.const_sub 1) hne
  rw [hder.deriv]
  simp only [Real.exp_add, Real.exp_sub, Real.exp_neg]
  field_simp

/-- For x > 0, the function φ satisfies x·dφ/dx = φ − φ²e⁻ˣ. -/
theorem x_times_derivative_of_phi_in_terms_of_phi (x : ℝ) (hx : 0 < x) (hne : 1 - exp (-x) ≠ 0) :
    x * deriv (fun x ↦ x / (1 - exp (-x))) x = x / (1 - exp (-x)) - (x / (1 - exp (-x))) ^ 2 * exp (-x) := by
  have hder : HasDerivAt (fun x ↦ x / (1 - exp (-x))) _ x :=
    (hasDerivAt_id' _).fun_div ((hasDerivAt_id' _).fun_neg.exp.const_sub 1) hne
  rw [hder.deriv]
  field_simp

end PlanckSLawOnFrequencyAnd
